import Mathlib

/-!
# Inhibited film growth in a trench: surface coverage, rate law and floor values

In chemical vapour deposition, a precursor (concentration c, diffusivity D) and an inhibitor (concentration Jc, equal to I₀ at the mouth) diffuse in steady state down a trench of width w and depth L, reacting on walls and floor. The inhibitor covers a fraction ths of the sites; ka, kd, kr are its adsorption, desorption and consumption rate constants, and K = ka/(kd+kr). Growth is proportional to the precursor consumption rate R = kc/(1+K·Jc), with rate constant k.

Here y = Jc/I₀; kap means K·I₀ alongside y, but K alongside Jc. Further, es = w/(2L) is the floor-to-wall area ratio, x is depth divided by L, and A is the precursor's Thiele modulus, A² = 2kL²/(wD(1+K·I₀)). If the inhibitor is not consumed, c relative to its mouth value, u(x), obeys u″ = A²u, u(0) = 1 and u′(1) = −es·A²·u(1).
-/

open Real

namespace InhibitedFilmGrowthInATrench

/-- At the coverage ths = K·Jc/(1 + K·Jc), with K = ka/(kd + kr), the inhibitor's adsorption rate equals the sum of its desorption and consumption rates. -/
theorem langmuir_coverage_balances_adsorption_and_removal (ka kd kr Jc ths : ℝ) (hka : 0 < ka) (hkd : 0 < kd) (hkr : 0 < kr) (hJc : 0 < Jc)
    (eths : ths = ka / (kd + kr) * Jc / (1 + ka / (kd + kr) * Jc)) :
    ka * Jc * (1 - ths) = (kd + kr) * ths := by
  subst eths
  field_simp
  ring

/-- The denominator of the rate law divided by its mouth value, (1 + kap·y)/(1 + kap), equals 1 − θ₀ + θ₀·y. Here kap = K·I₀, and θ₀ = kap/(1 + kap) is the coverage at the mouth. -/
theorem scaled_rate_denominator_in_terms_of_mouth_coverage (y kap : ℝ) (hy : 0 < y) (hkap : 0 < kap) :
    (1 + kap * y) / (1 + kap) = 1 - kap / (1 + kap) + y * kap / (1 + kap) := by
  field_simp
  ring

/-- The logarithmic derivative of the rate's inhibition factor 1/(1 + kap·Jc) with respect to ln Jc is −kap·Jc/(1 + kap·Jc), that is, minus the coverage. Here kap = K. -/
theorem reaction_order_in_inhibitor_is_minus_coverage (Jc kap : ℝ) (hJc : 0 < Jc) (hkap : 0 < kap) :
    Jc * deriv (fun Jc ↦ log (1 / (1 + kap * Jc))) Jc = (-kap) * Jc / (1 + kap * Jc) := by
  have hder : HasDerivAt (fun Jc ↦ log (1 / (1 + kap * Jc))) _ Jc :=
    ((hasDerivAt_const _ 1).fun_div (((hasDerivAt_id' _).const_mul kap).const_add 1) (by positivity)).log (by positivity)
  rw [hder.deriv]
  field_simp
  ring

/-- The depletion profile for uniform consumption, h(x) = (1 + es)·x − x²/2, takes the value 1/2 + es at the floor, x = 1. -/
theorem uniform_consumption_profile_at_floor (es : ℝ) (hes : 0 < es) :
    (1 + es) * 1 - 1 ^ 2 / 2 = 1 / 2 + es := by
  ring

/-- The precursor profile for an inhibitor that is not consumed, u(x) = [cosh(A(1 − x)) + es·A·sinh(A(1 − x))]/(cosh A + es·A·sinh A), satisfies the flux condition at the floor, u′(1) = −es·A²·u(1). -/
theorem unconsumed_inhibitor_profile_satisfies_floor_condition (es A : ℝ) (hes : 0 < es) (hA : 0 < A) :
    deriv (fun x ↦ (cosh (A * (1 - x)) + es * A * sinh (A * (1 - x))) / (cosh A + es * A * sinh A)) 1 = (-es) * A ^ 2 * ((cosh (A * (1 - 1)) + es * A * sinh (A * (1 - 1))) / (cosh A + es * A * sinh A)) := by
  have hder : HasDerivAt (fun x ↦ (cosh (A * (1 - x)) + es * A * sinh (A * (1 - x))) / (cosh A + es * A * sinh A)) _ 1 :=
    ((((hasDerivAt_id' _).const_sub 1).const_mul A).cosh.fun_add ((((hasDerivAt_id' _).const_sub 1).const_mul A).sinh.const_mul (es * A))).div_const (cosh A + es * A * sinh A)
  rw [hder.deriv]
  simp
  ring

/-- At the floor, the precursor profile for an inhibitor that is not consumed takes the value u(1) = 1/(cosh A + es·A·sinh A). -/
theorem unconsumed_inhibitor_profile_value_at_floor (es A : ℝ) (hes : 0 < es) (hA : 0 < A) :
    (cosh (A * (1 - 1)) + es * A * sinh (A * (1 - 1))) / (cosh A + es * A * sinh A) = 1 / (cosh A + es * A * sinh A) := by
  norm_num

end InhibitedFilmGrowthInATrench
